import Mathlib

/-!
# The Born rule in SIC form: the expansion weights of a state

In a Hilbert space of dimension d, assume a symmetric informationally complete measurement (SIC): d² rank-one projectors Π_k with tr(Π_k Π_l) = (d δ_kl + 1)/(d + 1). A state ρ gives outcome k with probability p(k) = tr(ρΠ_k)/d and has a unique expansion ρ = Σ_k w(k) Π_k with real weights summing to 1. Taking the trace with Π_k gives d p(k) = (d w(k) + 1)/(d + 1). With w(k) = (d + 1) p(k) − 1/d, the squared weights sum to (d + 1)² Σ_k p(k)² − 2(d + 1)/d + 1. A pure state has Σ_k p(k)² = 2/(d(d + 1)). These relations are taken as given; the theorems check the algebra. The symbol dd is the dimension d, treated as a positive real number, and pp is one probability p(k).
-/

open Real

namespace TheBornRuleInSicForm

/-- For positive d and p(k), the weight w(k) = (d + 1) p(k) − 1/d satisfies (d w(k) + 1)/(d + 1) = d p(k). -/
theorem sic_weight_reproduces_probability (dd pp : ℝ) (hdd : 0 < dd) (hpp : 0 < pp) :
    (dd * ((dd + 1) * pp - 1 / dd) + 1) / (dd + 1) = dd * pp := by
  field_simp
  ring

/-- For positive d, the expression (d + 1)² Σ_k p(k)² − 2(d + 1)/d + 1 for the sum of the squared weights equals 1 when the pure-state value 2/(d(d + 1)) is inserted for Σ_k p(k)². -/
theorem squared_weight_sum_expression_eq_one_at_pure_state_value (dd : ℝ) (hdd : 0 < dd) :
    (dd + 1) ^ 2 * 2 / (dd * (dd + 1)) - 2 * (dd + 1) / dd + 1 = 1 := by
  field_simp
  ring

end TheBornRuleInSicForm
